import Mathlib

/-!
# Pulse energy and gain in a mode-locked laser with a slow saturable absorber

One pulse of fixed shape circulates in a mode-locked laser with constant pump. The absorber does not recover during the pulse, but recovers fully before the next. Changes per round trip are small, and fluences are uniform over the beam areas.

E is the pulse energy inside the cavity, at its stationary value. Per round trip, g is the power gain coefficient, l the constant loss including output coupling, and q the energy-dependent loss in the absorber mirror. D is the absorber's modulation depth and EA its saturation energy; inverse saturable absorption adds the loss E/E2. EL is the gain saturation energy: extracting an energy U lowers g by U/EL. r is the round-trip time divided by the gain recovery time, and k = −E·dq/dE.
-/

open Real

namespace PulseEnergyAndGainInA

/-- If the small-signal gain is g·(1 + E/(r·EL)), the recovery of the gain and its depletion by the pulse cancel in the gain rate equation. -/
theorem gain_change_zero_at_stationary_small_signal_gain (E g r EL : ℝ) (hE : 0 < E) (hg : 0 < g) (hr : 0 < r) (hEL : 0 < EL) :
    r * (g * (1 + E / (r * EL)) - g) - g * E / EL = 0 := by
  field_simp
  ring

/-- Minus the pulse energy times the derivative of the absorber-mirror loss with respect to pulse energy equals (D·EA/E)·[1 − (1 + E/EA)·exp(−E/EA)] − E/E2. -/
theorem neg_energy_mul_absorber_loss_slope_formula (E D EA E2 k : ℝ) (hE : 0 < E) (hD : 0 < D) (hEA : 0 < EA) (hE2 : 0 < E2)
    (ek : k = (-E) * deriv (fun E ↦ D * EA / E * (1 - exp ((-E) / EA)) + E / E2) E) :
    k = D * EA / E * (1 - (1 + E / EA) * exp ((-E) / EA)) - E / E2 := by
  subst ek
  have hder : HasDerivAt (fun E ↦ D * EA / E * (1 - exp ((-E) / EA)) + E / E2) _ E :=
    (((hasDerivAt_const _ (D * EA)).fun_div (hasDerivAt_id' _) (by positivity)).fun_mul (((hasDerivAt_id' _).fun_neg.div_const EA).exp.const_sub 1)).fun_add ((hasDerivAt_id' _).div_const E2)
  rw [hder.deriv]
  field_simp
  ring

/-- With the gain equal to the total loss l + q, the constant term of the characteristic polynomial of the linearised rate equations for pulse energy and gain is (l + q)·E/EL − k·(r + E/EL). It equals (E/EL)·[l + D·exp(−E/EA) + 2E/E2] − k·r. -/
theorem characteristic_constant_term_with_gain_eq_loss (E l r D EA EL E2 k q : ℝ) (hE : 0 < E) (hl : 0 < l) (hr : 0 < r) (hD : 0 < D)
    (hEA : 0 < EA) (hEL : 0 < EL) (hE2 : 0 < E2)
    (ek : k = (-E) * deriv (fun E ↦ D * EA / E * (1 - exp ((-E) / EA)) + E / E2) E)
    (eq : q = D * EA / E * (1 - exp ((-E) / EA)) + E / E2) :
    (l + q) * E / EL - (-E) * deriv (fun E ↦ D * EA / E * (1 - exp ((-E) / EA)) + E / E2) E * (r + E / EL) = E / EL * (l + D * exp ((-E) / EA) + 2 * E / E2) - k * r := by
  subst eq ek
  have hder : HasDerivAt (fun E ↦ D * EA / E * (1 - exp ((-E) / EA)) + E / E2) _ E :=
    (((hasDerivAt_const _ (D * EA)).fun_div (hasDerivAt_id' _) (by positivity)).fun_mul (((hasDerivAt_id' _).fun_neg.div_const EA).exp.const_sub 1)).fun_add ((hasDerivAt_id' _).div_const E2)
  rw [hder.deriv]
  field_simp
  ring

end PulseEnergyAndGainInA
